import Mathlib

/-!
# Soret segregation in a layer whose faces exchange solute

A dilute solute diffuses and drifts thermally (heat of transport Q*) across a layer of height ll with face temperatures Th > Tc. Each face exchanges solute with a compound (heat of solution H) in proportion to its departure from equilibrium. In the steady state, ln(c_hot/c_cold) = −Q*b + δ, where c is concentration, b = (1/Tc − 1/Th)/k_B, and δ = ln[(1 + y·e^(gg/2))/(1 + y·e^(−gg/2))] corrects the closed-layer Soret value. Here gg = (H + Q*)b, and y = R_bulk/(R_hot·e^(−gg/2) + R_cold·e^(gg/2)) compares bulk and face resistances to solute transport; aa and bb stand for y·e^(gg/2) and y·e^(−gg/2).

For relaxation toward the steady state, at order zero in Th − Tc, dd is the diffusivity, kk the exchange coefficient of each face, x the position from the midplane (cold face at ll/2), and zz a mode's wavenumber times ll/2.
-/

open Real

namespace SoretSegregationInALayerWhose

/-- At y = 0, the derivative of the correction δ with respect to the resistance ratio y, at fixed gg, is 2 sinh(gg/2). -/
theorem soret_correction_slope_at_zero (gg : ℝ) (hne : 1 + 0 * exp ((-gg) / 2) ≠ 0) :
    deriv (fun y ↦ log ((1 + y * exp (gg / 2)) / (1 + y * exp ((-gg) / 2)))) 0 = 2 * sinh (gg / 2) := by
  have hder : HasDerivAt (fun y ↦ log ((1 + y * exp (gg / 2)) / (1 + y * exp ((-gg) / 2)))) _ 0 :=
    ((((hasDerivAt_id' _).mul_const (exp (gg / 2))).const_add 1).fun_div (((hasDerivAt_id' _).mul_const (exp ((-gg) / 2))).const_add 1) (by positivity)).log (by positivity)
  rw [hder.deriv]
  simp only [Real.sinh_eq, Real.cosh_eq, Real.tanh_eq_sinh_div_cosh]
  field_simp
  ring

/-- For y > 0, the derivative of the correction δ with respect to y, at fixed gg, is 2 sinh(gg/2) divided by (1 + y·e^(gg/2))(1 + y·e^(−gg/2)). -/
theorem soret_correction_derivative (y gg : ℝ) (hy : 0 < y) :
    deriv (fun y ↦ log ((1 + y * exp (gg / 2)) / (1 + y * exp ((-gg) / 2)))) y = 2 * sinh (gg / 2) / ((1 + y * exp (gg / 2)) * (1 + y * exp ((-gg) / 2))) := by
  have hder : HasDerivAt (fun y ↦ log ((1 + y * exp (gg / 2)) / (1 + y * exp ((-gg) / 2)))) _ y :=
    ((((hasDerivAt_id' _).mul_const (exp (gg / 2))).const_add 1).fun_div (((hasDerivAt_id' _).mul_const (exp ((-gg) / 2))).const_add 1) (by positivity)).log (by positivity)
  rw [hder.deriv]
  simp only [Real.sinh_eq, Real.cosh_eq, Real.tanh_eq_sinh_div_cosh]
  field_simp
  ring

/-- For positive aa and bb, the product of 1 − aa − bb with (1 + aa)(1 + bb), the denominator of dδ/dy, falls short of 1 by exactly aa² + aa·bb + bb² + aa·bb·(aa + bb). -/
theorem identity_for_slope_denominator (aa bb : ℝ) (haa : 0 < aa) (hbb : 0 < bb) :
    1 - (1 - aa - bb) * (1 + aa) * (1 + bb) = aa ^ 2 + aa * bb + bb ^ 2 + aa * bb * (aa + bb) := by
  ring

/-- For the even mode cos(2·zz·x/ll), the diffusive flux minus the exchange flux at the face x = ll/2 equals (2·dd/ll)(zz·sin zz − Λ₀·cos zz), where Λ₀ = kk·ll/(2·dd). -/
theorem even_mode_flux_mismatch_at_cold_face (kk dd ll zz : ℝ) (hkk : 0 < kk) (hdd : 0 < dd) (hll : 0 < ll) (hzz : 0 < zz) :
    (-dd) * deriv (fun x ↦ cos (2 * zz * x / ll)) (ll / 2) - kk * cos zz = 2 * dd / ll * (zz * sin zz - kk * ll / (2 * dd) * cos zz) := by
  have hder : HasDerivAt (fun x ↦ cos (2 * zz * x / ll)) _ (ll / 2) :=
    (((hasDerivAt_id' _).const_mul (2 * zz)).div_const ll).cos
  rw [hder.deriv]
  field_simp

/-- For the odd mode sin(2·zz·x/ll), the diffusive flux minus the exchange flux at the face x = ll/2 equals −(2·dd/ll)(zz·cos zz + Λ₀·sin zz), where Λ₀ = kk·ll/(2·dd). -/
theorem odd_mode_flux_mismatch_at_cold_face (kk dd ll zz : ℝ) (hkk : 0 < kk) (hdd : 0 < dd) (hll : 0 < ll) (hzz : 0 < zz) :
    (-dd) * deriv (fun x ↦ sin (2 * zz * x / ll)) (ll / 2) - kk * sin zz = (-(2 * dd / ll)) * (zz * cos zz + kk * ll / (2 * dd) * sin zz) := by
  have hder : HasDerivAt (fun x ↦ sin (2 * zz * x / ll)) _ (ll / 2) :=
    (((hasDerivAt_id' _).const_mul (2 * zz)).div_const ll).sin
  rw [hder.deriv]
  field_simp
  ring

end SoretSegregationInALayerWhose
